import Mathlib

/-!
# Stark and Doppler widths of a two-level ion: electron orbit and wavelength dependence of the crossover density

A two-level ion's line in a Maxwellian plasma is Doppler broadened by ion motion and Stark broadened by electron impacts, treated as first-order dipole collisions on classical zero-energy Coulomb parabolas.

For an orbit, Ls is the angular momentum, ms the electron mass, Ks = Ze²/4πε₀ for ion charge Ze, ps the semi-latus rectum and u a real parameter. Xs and Ys are the electron's in-plane coordinates, and rho is its distance from the ion.

In this model the widths are equal at an electron density proportional to √Ts/(ls·R²), with R² = r²(1 + exp(−ths)) and dipole radius r. Here Ts is the electron temperature in energy units, ls the wavelength, As = 2πħc, and ths = As/(ls·Ts) the photon energy divided by Ts. The quantity nn is this crossover density without its prefactor, which is constant at fixed r, ion temperature and ion mass.
-/

open Real

namespace StarkAndDopplerWidthsOfA

/-- On the parabola Xs = ps(1 − u²)/2, Ys = ps·u, with ps = Ls²/(ms·Ks), the electron's squared distance from the ion, Xs² + Ys², equals the square of rho = ps(1 + u²)/2. -/
theorem parabolic_orbit_distance_from_ion (u Ls ms Ks ps Xs Ys rho : ℝ) (hLs : 0 < Ls) (hms : 0 < ms) (hKs : 0 < Ks)
    (eps : ps = Ls ^ 2 / (ms * Ks)) (eXs : Xs = ps * (1 - u ^ 2) / 2) (eYs : Ys = ps * u)
    (erho : rho = ps * (1 + u ^ 2) / 2) :
    Xs ^ 2 + Ys ^ 2 = rho ^ 2 := by
  subst erho eYs eXs eps
  ring

/-- At fixed electron temperature and dipole radius, the scaled crossover density nn = √Ts/(ls(1 + exp(−ths))), with ths = As/(ls·Ts), has the logarithmic derivative (ls/nn)·∂nn/∂ls = −1 − ths/(1 + exp(ths)) with respect to the wavelength. -/
theorem crossover_density_log_derivative_in_wavelength (Ts ls As ths nn : ℝ) (hTs : 0 < Ts) (hls : 0 < ls) (hAs : 0 < As)
    (eths : ths = As / (ls * Ts)) (enn : nn = √Ts / (ls * (1 + exp (-ths)))) :
    ls * deriv (fun ls ↦ √Ts / (ls * (1 + exp (-(As / (ls * Ts)))))) ls / nn = (-1) - ths / (1 + exp ths) := by
  subst enn eths
  have hder : HasDerivAt (fun ls ↦ √Ts / (ls * (1 + exp (-(As / (ls * Ts)))))) _ ls :=
    (hasDerivAt_const _ (√Ts)).fun_div ((hasDerivAt_id' _).fun_mul (((hasDerivAt_const _ As).fun_div ((hasDerivAt_id' _).mul_const Ts) (by positivity)).fun_neg.exp.const_add 1)) (by positivity)
  rw [hder.deriv]
  simp only [Real.exp_add, Real.exp_sub, Real.exp_neg]
  field_simp
  ring

end StarkAndDopplerWidthsOfA
